import Mathlib

/-!
# Free sulfate in an acid metal sulfate bath

A bath contains sulfuric acid at concentration A and the sulfate of a divalent metal M at concentration C. The first proton of the acid is fully dissociated, and the salt is dissociated except for neutral pairs MSO₄⁰. Self-dissociation of water and hydrolysis of the metal ion are neglected, and activity coefficients are constant.

The variable s is the concentration of free sulfate, SO₄²⁻. K = [H⁺][SO₄²⁻]/[HSO₄⁻] is the dissociation constant of bisulfate, and Q = [MSO₄⁰]/([M²⁺][SO₄²⁻]) is the association constant of the pair.

With the proton and metal balances inserted, bisulfate is 2As/(K + s) and the pair is CQs/(1 + Qs). Phi is the sum of free sulfate, bisulfate and pair as a function of s. The sulfate balance requires Phi = A + C.
-/

open Real

namespace FreeSulfateInAnAcidMetal

/-- The derivative of the sulfate sum Phi with respect to free sulfate s is 1 + 2AK/(K + s)² + CQ/(1 + Qs)². -/
theorem deriv_total_sulfate_wrt_free_sulfate (A C K Q s : ℝ) (hA : 0 < A) (hC : 0 < C) (hK : 0 < K) (hQ : 0 < Q) (hs : 0 < s) :
    deriv (fun s ↦ s + 2 * A * s / (K + s) + C * Q * s / (1 + Q * s)) s = 1 + 2 * A * K / (K + s) ^ 2 + C * Q / (1 + Q * s) ^ 2 := by
  have hder : HasDerivAt (fun s ↦ s + 2 * A * s / (K + s) + C * Q * s / (1 + Q * s)) _ s :=
    ((hasDerivAt_id' _).fun_add (((hasDerivAt_id' _).const_mul (2 * A)).fun_div ((hasDerivAt_id' _).const_add K) (by positivity))).fun_add (((hasDerivAt_id' _).const_mul (C * Q)).fun_div (((hasDerivAt_id' _).const_mul Q).const_add 1) (by positivity))
  rw [hder.deriv]
  ring

/-- The difference between the sulfate sum Phi and the supplied sulfate A + C equals s + A − 2AK/(s + K) − (C/Q)/(s + 1/Q). -/
theorem sulfate_balance_partial_fractions (A C K Q s Phi : ℝ) (hA : 0 < A) (hC : 0 < C) (hK : 0 < K) (hQ : 0 < Q) (hs : 0 < s)
    (ePhi : Phi = s + 2 * A * s / (K + s) + C * Q * s / (1 + Q * s)) :
    Phi - A - C = s + A - 2 * A * K / (s + K) - C / Q / (s + 1 / Q) := by
  subst ePhi
  field_simp
  ring

/-- Multiplied by (K + s)(1 + Qs), the difference between the sulfate sum Phi and the supplied sulfate A + C becomes a cubic polynomial in free sulfate s. -/
theorem sulfate_balance_cleared_to_cubic (A C K Q s Phi : ℝ) (hA : 0 < A) (hC : 0 < C) (hK : 0 < K) (hQ : 0 < Q) (hs : 0 < s)
    (ePhi : Phi = s + 2 * A * s / (K + s) + C * Q * s / (1 + Q * s)) :
    (K + s) * (1 + Q * s) * (Phi - A - C) = Q * s ^ 3 + (1 + K * Q + A * Q) * s ^ 2 + (K + A - C - A * K * Q) * s - (A + C) * K := by
  subst ePhi
  field_simp
  ring

/-- When free sulfate equals the bisulfate dissociation constant K, the sulfate sum minus the supplied sulfate A + C is K − C/(1 + KQ). The acid concentration A cancels from this difference. -/
theorem sulfate_balance_at_bisulfate_constant (A C K Q : ℝ) (hA : 0 < A) (hC : 0 < C) (hK : 0 < K) (hQ : 0 < Q) :
    K + 2 * A * K / (K + K) + C * Q * K / (1 + Q * K) - A - C = K - C / (1 + K * Q) := by
  field_simp
  ring

end FreeSulfateInAnAcidMetal
